import Mathlib

/-!
# Finite-amplitude density modulations in a mean-field liquid of penetrable spheres

A uniform mean-field liquid of density ρ is modulated to ρ(1+m) at fixed chemical potential. For penetrable spheres (pair energy ε below distance σ, zero beyond), the potential's Fourier transform is v̂ = 4πεσ³(sin q − q cos q)/q³, where q is wavenumber times σ. The leading modulation m₁ comprises twelve body-centred cubic waves of amplitude A at the wavenumber k* minimising v̂.

Φ is the grand potential change per particle of the uniform liquid, in units of k_BT. A harmonic with wavevector G and real amplitude b contributes Db²/2 − Mg·b/2 to Φ. Here Mg is the Fourier coefficient of m₁² at G, and D = 1+ρv̂(G)/(k_BT) is the inverse structure factor. The fourth-order expansion Φ = 6τA²−8A³+BA⁴ is taken as given, with τ the inverse structure factor at k* and B the quartic coefficient including harmonics.
-/

open Real

namespace FiniteAmplitudeDensityModulationsInA

/-- For q > 0, the shape factor (sin q − q cos q)/q³ of the potential's Fourier transform has derivative −((3 − q²) sin q − 3q cos q)/q⁴ with respect to q. -/
theorem penetrable_sphere_transform_derivative (q : ℝ) (hq : 0 < q) :
    deriv (fun q ↦ (sin q - q * cos q) / q ^ 3) q = (-((3 - q ^ 2) * sin q - 3 * q * cos q)) / q ^ 4 := by
  have hder : HasDerivAt (fun q ↦ (sin q - q * cos q) / q ^ 3) _ q :=
    ((hasDerivAt_id' _).sin.fun_sub ((hasDerivAt_id' _).fun_mul (hasDerivAt_id' _).cos)).fun_div ((hasDerivAt_id' _).fun_pow 3) (by positivity)
  rw [hder.deriv]
  field_simp
  ring

/-- For positive D and Mg, a harmonic's contribution Db²/2 − Mg·b/2 to Φ equals −Mg²/(8D) at the amplitude b = Mg/(2D). -/
theorem harmonic_contribution_at_driven_amplitude (D Mg : ℝ) (hD : 0 < D) (hMg : 0 < Mg) :
    D * (Mg / (2 * D)) ^ 2 / 2 - Mg * (Mg / (2 * D)) / 2 = (-Mg ^ 2) / (8 * D) := by
  field_simp
  ring

/-- For B > 0, the fourth-order grand potential difference 6τA² − 8A³ + BA⁴ between the modulated state and the uniform liquid is zero at A = 4/B and τ = 8/(3B). -/
theorem quartic_grand_potential_difference_vanishes_at_transition_values (B : ℝ) (hB : 0 < B) :
    6 * (8 / (3 * B)) * (4 / B) ^ 2 - 8 * (4 / B) ^ 3 + B * (4 / B) ^ 4 = 0 := by
  field_simp
  ring

end FiniteAmplitudeDensityModulationsInA
